import Mathlib

/-!
# Decay of persistent photoconductivity by two-electron capture at DX centres

In a uniform, neutral n-type AlGaN layer, oxygen donors of density N_D are all ionised by light, which ends at t = 0. In the dark, a positive donor d⁺ captures an electron with the constant coefficient c (volume per time). The resulting neutral centre immediately captures a second electron and becomes DX⁻. Re-emission from the neutral centre, its population and emission from DX⁻ are neglected, and there are no other traps, acceptors or holes. The temperature is fixed.

The symbol x is the scaled time c·N_D·t, and nux is the free-electron density at x divided by N_D, given by exp(−x)/(2 − exp(−x)). By neutrality, the fraction of donors stored as DX⁻ is (1 − nux)/2.
-/

open Real

namespace DecayOfPersistentPhotoconductivityByTwo

/-- The scaled electron density exp(−x)/(2 − exp(−x)) has the derivative −nux·(1 + nux) with respect to the scaled time x. -/
theorem electron_density_decay_rate (x nux : ℝ) (hx : 0 < x) (hne : 2 - exp (-x) ≠ 0)
    (enux : nux = exp (-x) / (2 - exp (-x))) :
    deriv (fun x ↦ exp (-x) / (2 - exp (-x))) x = (-nux) * (1 + nux) := by
  subst enux
  have hder : HasDerivAt (fun x ↦ exp (-x) / (2 - exp (-x))) _ x :=
    (hasDerivAt_id' _).fun_neg.exp.fun_div ((hasDerivAt_id' _).fun_neg.exp.const_sub 2) hne
  rw [hder.deriv]
  field_simp
  ring

/-- The fraction of donors stored as DX⁻ has the derivative nux·(1 + nux)/2 with respect to the scaled time x. -/
theorem dx_fraction_growth_rate (x nux : ℝ) (hx : 0 < x) (hne : 2 - exp (-x) ≠ 0)
    (enux : nux = exp (-x) / (2 - exp (-x))) :
    deriv (fun x ↦ (1 - exp (-x) / (2 - exp (-x))) / 2) x = nux * (1 + nux) / 2 := by
  subst enux
  have hder : HasDerivAt (fun x ↦ (1 - exp (-x) / (2 - exp (-x))) / 2) _ x :=
    (((hasDerivAt_id' _).fun_neg.exp.fun_div ((hasDerivAt_id' _).fun_neg.exp.const_sub 2) hne).const_sub 1).div_const 2
  rw [hder.deriv]
  field_simp
  ring

end DecayOfPersistentPhotoconductivityByTwo
